import Mathlib

/-!
# Reciprocal-rate law for silicon etching in an HBr plasma

A planar polysilicon film is etched by Br atoms with flux gn and fixed-energy ions with flux gi, both counted per area and time. A fraction θ of identical surface sites is brominated. A Br atom sticks with probability st on an empty site and never on a filled one. An ion removes ya·θ silicon atoms on average, so ya is the yield at full coverage. Each removed silicon atom takes nn Br atoms with it. Ions bring no bromine, and silicon leaves by no other path.

The steady-state balance st·gn·(1 − θ) = nn·ya·gi·θ gives θ = st·gn/(st·gn + nn·ya·gi). The number of silicon atoms removed per area and time is rate = ya·gi·θ; the theorems start from this expression with θ inserted. The ion-limited rate is ya·gi and the neutral-limited rate is st·gn/nn. All fluxes and parameters are positive.
-/

open Real

namespace ReciprocalRateLawForSiliconEtching

/-- If the silicon removal rate is ya·gi·st·gn/(st·gn + nn·ya·gi), its reciprocal is the sum of the reciprocals of the ion-limited rate ya·gi and the neutral-limited rate st·gn/nn. -/
theorem reciprocal_rate_eq_sum_of_reciprocal_limiting_rates (st gn nn ya gi rate : ℝ) (hst : 0 < st) (hgn : 0 < gn) (hnn : 0 < nn) (hya : 0 < ya)
    (hgi : 0 < gi) (erate : rate = ya * gi * st * gn / (st * gn + nn * ya * gi)) :
    1 / rate = 1 / (ya * gi) + nn / (st * gn) := by
  subst erate
  field_simp

/-- At the Br atom flux nn·ya·gi/st, where the two limiting rates are equal, the expression for the silicon removal rate equals half the ion-limited rate ya·gi. -/
theorem rate_at_crossing_eq_half_ion_limited_rate (st nn ya gi : ℝ) (hst : 0 < st) (hnn : 0 < nn) (hya : 0 < ya) (hgi : 0 < gi) :
    ya * gi * st * (nn * ya * gi / st) / (st * (nn * ya * gi / st) + nn * ya * gi) = ya * gi / 2 := by
  field_simp
  ring

end ReciprocalRateLawForSiliconEtching
